import Mathlib

/-!
# Algebraic steps towards the Elliott formula for excitonic absorption

Light creates electron–hole pairs in a direct-gap semiconductor (gap Eg, parabolic spin-degenerate bands, zero temperature). Screened Coulomb attraction gives hydrogen-like excitons with radius a and Rydberg energy Ry*. Golden-rule absorption is a prefactor times a spectral function.

In SI units, om is the light's angular frequency, Fa its electric field amplitude, ech the elementary charge, m0 the free-electron mass, nr the background refractive index, e0 the vacuum permittivity, cc the vacuum light speed, hb is ħ, and P2 the squared modulus of the interband momentum matrix element. This element is constant for allowed edges and linear in wave vector for forbidden ones.

Spectral functions and widths use units a = Ry* = 1. For photon energy E > Eg, x = √[Ry*/(E − Eg)]. The exciton line with effective quantum number nu lies at Eg − Ry*/nu².
-/

open Real

namespace AlgebraicStepsTowardsTheElliottFormula

/-- The golden-rule factor (2π/hb)·[ech·Fa/(2·m0·om)]²·P2, multiplied by the photon energy and by 2 for spin and divided by the intensity nr·e0·cc·Fa²/2, equals the absorption prefactor 2π·ech²·P2/(e0·nr·cc·m0²·om), which does not contain the field amplitude. -/
theorem absorption_prefactor_from_golden_rule (om Fa ech m0 nr e0 cc hb P2 : ℝ) (hom : 0 < om) (hFa : 0 < Fa) (hech : 0 < ech)
    (hm0 : 0 < m0) (hnr : 0 < nr) (he0 : 0 < e0) (hcc : 0 < cc) (hhb : 0 < hb) (hP2 : 0 < P2) :
    2 * hb * om * (2 * π / hb) * (ech * Fa / (2 * m0 * om)) ^ 2 * P2 / (nr * e0 * cc * Fa ^ 2 / 2) = 2 * π * ech ^ 2 * P2 / (e0 * nr * cc * m0 ^ 2 * om) := by
  field_simp

/-- For an allowed edge in three dimensions, the free continuum (1/x)/(4π²) times the Sommerfeld factor 2πx/[1 − exp(−2πx)] equals 1/(2π[1 − exp(−2πx)]). -/
theorem allowed_free_continuum_times_sommerfeld_factor (x : ℝ) (hx : 0 < x) (hne : 1 - exp ((-2) * π * x) ≠ 0)
    (hne1 : 2 * (1 - exp ((-2) * π * x)) ≠ 0) :
    1 / x / (4 * π ^ 2) * 2 * π * x / (1 - exp ((-2) * π * x)) = 1 / π / (2 * (1 - exp ((-2) * π * x))) := by
  field_simp
  ring

/-- For positive nu ≠ ½, the energy interval assigned to the exciton line nu, between the binding energies 1/(nu − ½)² and 1/(nu + ½)², has the width 2·nu/(nu² − ¼)². -/
theorem width_of_interval_assigned_to_exciton_line (nu : ℝ) (hnu : 0 < nu) (hne : (nu - 1 / 2) ^ 2 ≠ 0) (hne1 : (nu ^ 2 - 1 / 4) ^ 2 ≠ 0) :
    1 / (nu - 1 / 2) ^ 2 - 1 / (nu + 1 / 2) ^ 2 = 2 * nu / (nu ^ 2 - 1 / 4) ^ 2 := by
  grind

/-- For a forbidden edge in three dimensions, the free continuum (1/x)³/(12π²) times the p-wave Coulomb enhancement (1 + x²)·2πx/[1 − exp(−2πx)] equals (1 + 1/x²)/(6π[1 − exp(−2πx)]). -/
theorem forbidden_free_continuum_times_p_wave_enhancement (x : ℝ) (hx : 0 < x) (hne : 1 - exp ((-2) * π * x) ≠ 0)
    (hne1 : 6 * π * (1 - exp ((-2) * π * x)) ≠ 0) :
    (1 / x) ^ 3 / (12 * π ^ 2) * (1 + x ^ 2) * 2 * π * x / (1 - exp ((-2) * π * x)) = (1 + 1 / x ^ 2) / (6 * π * (1 - exp ((-2) * π * x))) := by
  field_simp
  ring

end AlgebraicStepsTowardsTheElliottFormula
